import Mathlib

/-!
# Circumferential and axial coordinates on a rolled honeycomb sheet

A honeycomb sheet is rolled without stretching into a nanotube. Its lattice vectors 𝐚₁ and 𝐚₂ have equal length and enclose 60°. The circumference vector is 𝐂 = p𝐚₁ + q𝐚₂, with p and q positive. The vector 𝐓 = t1𝐚₁ + t2𝐚₂, with t1 = 2q + p and t2 = −(2p + q), is perpendicular to 𝐂 and so points along the tube axis; it need not be the shortest such lattice vector. An arbitrary vector of the sheet is x𝐚₁ + y𝐚₂, which can also be written as u𝐂 + v𝐓. With D = 2(p² + pq + q²), the coordinates are u = (t1·y − t2·x)/D around the tube and v = (q·x − p·y)/D along it. All quantities in the theorems are real numbers.
-/

open Real

namespace CircumferentialAndAxialCoordinatesOnA

/-- The 𝐚₁ component of u𝐂 + v𝐓 is x, stated here with both sides multiplied by 2(p² + pq + q²). -/
theorem a1_component_from_tube_coordinates (p q x y t1 t2 : ℝ) (hp : 0 < p) (hq : 0 < q) (et1 : t1 = 2 * q + p)
    (et2 : t2 = -(2 * p + q)) :
    (t1 * y - t2 * x) * p + (q * x - p * y) * t1 = 2 * (p ^ 2 + p * q + q ^ 2) * x := by
  subst et2 et1
  ring

/-- The 𝐚₂ component of u𝐂 + v𝐓 is y, stated here with both sides multiplied by 2(p² + pq + q²). -/
theorem a2_component_from_tube_coordinates (p q x y t1 t2 : ℝ) (hp : 0 < p) (hq : 0 < q) (et1 : t1 = 2 * q + p)
    (et2 : t2 = -(2 * p + q)) :
    (t1 * y - t2 * x) * q + (q * x - p * y) * t2 = 2 * (p ^ 2 + p * q + q ^ 2) * y := by
  subst et2 et1
  ring

end CircumferentialAndAxialCoordinatesOnA
